import Mathlib

/-!
# Elastic softening at a pseudo-proper ferroelastic transition

A crystal has a continuous ferroelastic transition driven by a soft optical mode of uniform amplitude Q, coupled linearly to a uniform strain e of the same symmetry. Its free energy per unit reference volume at temperature T is F = ½ a (T − Tc) Q² + ¼ b Q⁴ + lam e Q + ½ C0 e², with constants independent of temperature and fluctuations left out. Here lam is the coupling constant, C0 the stiffness at fixed Q, and Tc the temperature at which the coefficient of Q² vanishes for e clamped at zero. The crystal transforms at the higher temperature Tc + D, where D = lam²/(a C0), and x is the distance of T from this transition temperature. Cu and Cl are the isothermal tangent stiffnesses at zero stress above and below the transition, for a strain so slow that Q stays in equilibrium with it.
-/

open Real

namespace ElasticSofteningAtAPseudoProper

/-- At a temperature x above the transition, inserting the zero-stress strain e = −lam Q/C0 into the free energy gives ½ a x Q² + ¼ b Q⁴. -/
theorem free_energy_at_zero_stress_strain_above_transition (a b lam C0 x Tc Q : ℝ) (ha : 0 < a) (hb : 0 < b) (hlam : 0 < lam) (hC0 : 0 < C0)
    (hx : 0 < x) (hTc : 0 < Tc) :
    a * (Tc + lam ^ 2 / (a * C0) + x - Tc) * Q ^ 2 / 2 + b * Q ^ 4 / 4 + lam * ((-lam) * Q / C0) * Q + C0 * ((-lam) * Q / C0) ^ 2 / 2 = a * x * Q ^ 2 / 2 + b * Q ^ 4 / 4 := by
  field_simp
  ring

/-- With the value a (2x + D) for the second derivative of F with respect to Q below the transition, the relaxed stiffness C0 (1 − a D/(∂²F/∂Q²)) equals 2 C0 x/(2x + D). -/
theorem relaxed_stiffness_below_transition (a C0 x D Cl : ℝ) (ha : 0 < a) (hC0 : 0 < C0) (hx : 0 < x) (hD : 0 < D)
    (eCl : Cl = 2 * C0 * x / (2 * x + D)) :
    C0 * (1 - a * D / (a * (2 * x + D))) = Cl := by
  subst eCl
  field_simp
  ring

/-- At the same distance x from the transition temperature, the stiffness below the transition divided by the stiffness above it is 2 (x + D)/(2x + D). -/
theorem stiffness_ratio_at_equal_distance_from_transition (C0 x D Cl Cu : ℝ) (hC0 : 0 < C0) (hx : 0 < x) (hD : 0 < D)
    (eCl : Cl = 2 * C0 * x / (2 * x + D)) (eCu : Cu = C0 * x / (x + D)) :
    Cl / Cu = 2 * (x + D) / (2 * x + D) := by
  subst eCu eCl
  field_simp

end ElasticSofteningAtAPseudoProper
